import Mathlib

/-!
# Survival of hydrogen atoms in a flow tube with wall and three-body recombination

Hydrogen atoms of density n flow in H₂ through a tube of radius a. Temperature, total density M and flow velocity are constant, n is radially uniform, and axial diffusion is neglected. The model is dn/dt = −kq·n − bq·n². Here kq = γv̄/(2a) is the wall-loss rate constant, with γ the fraction of incident atoms removed and v̄ their mean thermal speed. The coefficient bq = 2k₃M describes three-body recombination, with k₃Mn² events per volume and time, each removing two atoms. Further, nq is the inlet atom density, tq the transit time, xq = kq·tq and yq = bq·nq·tq; all are positive. The theorems concern the density n = nq·exp(−kq·tq)/(1 + z) and the survival S = n/nq, where z = (bq·nq/kq)(1 − exp(−kq·tq)) = (yq/xq)(1 − exp(−xq)).
-/

open Real

namespace SurvivalOfHydrogenAtomsInA

/-- For tq > 0 and 1 + z ≠ 0, the density n = nq·exp(−kq·tq)/(1 + z) satisfies the rate equation dn/dtq = −kq·n − bq·n². -/
theorem density_solves_rate_equation (kq bq nq tq : ℝ) (hkq : 0 < kq) (hbq : 0 < bq) (hnq : 0 < nq) (htq : 0 < tq)
    (hne : 1 + bq * nq / kq * (1 - exp ((-kq) * tq)) ≠ 0) :
    deriv (fun tq ↦ nq * exp ((-kq) * tq) / (1 + bq * nq / kq * (1 - exp ((-kq) * tq)))) tq = (-kq) * nq * exp ((-kq) * tq) / (1 + bq * nq / kq * (1 - exp ((-kq) * tq))) - bq * (nq * exp ((-kq) * tq) / (1 + bq * nq / kq * (1 - exp ((-kq) * tq)))) ^ 2 := by
  have hder : HasDerivAt (fun tq ↦ nq * exp ((-kq) * tq) / (1 + bq * nq / kq * (1 - exp ((-kq) * tq)))) _ tq :=
    (((hasDerivAt_id' _).const_mul (-kq)).exp.const_mul nq).fun_div (((((hasDerivAt_id' _).const_mul (-kq)).exp.const_sub 1).const_mul (bq * nq / kq)).const_add 1) hne
  rw [hder.deriv]
  field_simp

/-- At zero transit time, the expression for the density equals the inlet density nq. -/
theorem density_at_zero_time_eq_inlet_density (kq bq nq : ℝ) (hkq : 0 < kq) (hbq : 0 < bq) (hnq : 0 < nq)
    (hne : 1 + bq * nq / kq * (1 - exp ((-kq) * 0)) ≠ 0) :
    nq * exp ((-kq) * 0) / (1 + bq * nq / kq * (1 - exp ((-kq) * 0))) = nq := by
  norm_num

/-- The two forms of the reciprocal survival 1/S, exp(xq)·(1 + z) and exp(xq) + yq·(exp(xq) − 1)/xq, are equal. -/
theorem reciprocal_survival_forms_agree (xq yq : ℝ) (hxq : 0 < xq) (hyq : 0 < yq) :
    exp xq * (1 + yq / xq * (1 - exp (-xq))) = exp xq + yq * (exp xq - 1) / xq := by
  simp only [Real.exp_add, Real.exp_sub, Real.exp_neg]
  field_simp

/-- At fixed kq, bq and tq, and for 1 + z ≠ 0, the logarithmic sensitivity of the density to the inlet density, nq·∂(ln n)/∂nq, equals 1/(1 + z). -/
theorem log_sensitivity_to_inlet_density (kq bq nq tq : ℝ) (hkq : 0 < kq) (hbq : 0 < bq) (hnq : 0 < nq) (htq : 0 < tq)
    (hne : 1 + bq * nq / kq * (1 - exp ((-kq) * tq)) ≠ 0) :
    nq * deriv (fun nq ↦ log (nq * exp ((-kq) * tq) / (1 + bq * nq / kq * (1 - exp ((-kq) * tq))))) nq = 1 / (1 + bq * nq / kq * (1 - exp ((-kq) * tq))) := by
  have hder : HasDerivAt (fun nq ↦ log (nq * exp ((-kq) * tq) / (1 + bq * nq / kq * (1 - exp ((-kq) * tq))))) _ nq :=
    (((hasDerivAt_id' _).mul_const (exp ((-kq) * tq))).fun_div (((((hasDerivAt_id' _).const_mul bq).div_const kq).mul_const (1 - exp ((-kq) * tq))).const_add 1) hne).log (by positivity)
  rw [hder.deriv]
  field_simp
  ring

end SurvivalOfHydrogenAtomsInA
